import Mathlib

/-!
# Silicon trench etching with SiF₄ adsorbed on the side walls

Bare silicon etches spontaneously at a rate proportional to exp(−a/w), where w is Boltzmann's constant times the wafer temperature and a is the activation energy. Ions add the rate ri on the trench floor only and keep it bare. On the walls, SiF₄ covers a fraction q of the sites, in at most one layer without interactions, and covered sites do not etch. The anisotropy is 1 minus the ratio of wall to floor etch rate; y is its target value.

SiF₄ is an ideal gas at the wafer temperature and fixed pressure p. In the steady state, the ratio of covered to empty wall sites is C·exp(b/w)/√w, with adsorption energy b and C = s·p·τ₀/(n·√(2πm)). Here s is the sticking probability on an empty site, τ₀·exp(b/w) the mean residence time, n the number of sites per area and m the molecular mass.
-/

open Real

namespace SiliconTrenchEtchingWithSifAdsorbed

/-- If bare silicon etches spontaneously at the rate (1 − y)·ri/(y − q), the ratio of wall to floor etch rate is exactly 1 − y. -/
theorem wall_to_floor_ratio_at_limiting_bare_rate (q ri y : ℝ) (hq : 0 < q) (hri : 0 < ri) (hy : 0 < y)
    (hne : (1 - y) * ri / (y - q) + ri ≠ 0) (hne1 : y - q ≠ 0) :
    (1 - q) * ((1 - y) * ri / (y - q)) / ((1 - y) * ri / (y - q) + ri) = 1 - y := by
  grind

/-- The apparent activation energy of wall etching, which is w² times the derivative of the logarithm of the wall rate with respect to w, equals a plus the covered fraction times (b + w/2). -/
theorem apparent_activation_energy_of_wall_etching (w a b C : ℝ) (hw : 0 < w) (ha : 0 < a) (hb : 0 < b) (hC : 0 < C) :
    w ^ 2 * deriv (fun w ↦ (-a) / w - log (1 + C * exp (b / w) / √w)) w = a + C * exp (b / w) / √w / (1 + C * exp (b / w) / √w) * (b + w / 2) := by
  have hder : HasDerivAt (fun w ↦ (-a) / w - log (1 + C * exp (b / w) / √w)) _ w :=
    ((hasDerivAt_const _ (-a)).fun_div (hasDerivAt_id' _) (by positivity)).fun_sub ((((((hasDerivAt_const _ b).fun_div (hasDerivAt_id' _) (by positivity)).exp.const_mul C).fun_div ((hasDerivAt_id' _).sqrt (by positivity)) (by positivity)).const_add 1).log (by positivity))
  rw [hder.deriv]
  field_simp
  rw [Real.sq_sqrt (by positivity)]
  ring

end SiliconTrenchEtchingWithSifAdsorbed
